import Mathlib

/-!
# Filling of a trapped gas pocket in a cyclically vented load lock

A pocket of volume V holds isothermal ideal gas and leaks into a load lock through a constant conductance C. The lock alternates instantaneously between venting at pressure P₀ for a time t_v and pumping at negligible pressure for a time t_p. During venting, the pocket pressure P obeys V dP/d(time) = C(P₀ − P). The gas load is judged a time t into pumping.

Set x = Ct/V, a = t_v/t and b = t_p/t. The variable z is the time since venting began, in units of t, and y is P/P₀ at z = 0. In the repeating cycle, pumping starts with the filling fraction P/P₀ = (1 − exp(−ax))/(1 − exp(−(a + b)x)). At x = 1, where an initially full pocket gives the largest load, this is (1 − q)/(1 − q·exp(−b)) with q = exp(−a). Long vents correspond to q → 0.
-/

open Real

namespace FillingOfATrappedGasPocket

/-- For positive x, y and z, the relative pocket pressure P/P₀ = 1 − (1 − y)·exp(−xz) satisfies the dimensionless filling equation d(P/P₀)/dz = x(1 − P/P₀). -/
theorem vent_pressure_satisfies_filling_equation (x y z : ℝ) (hx : 0 < x) (hy : 0 < y) (hz : 0 < z) :
    deriv (fun z ↦ 1 - (1 - y) * exp ((-x) * z)) z = x * (1 - (1 - (1 - y) * exp ((-x) * z))) := by
  have hder : HasDerivAt (fun z ↦ 1 - (1 - y) * exp ((-x) * z)) _ z :=
    (((hasDerivAt_id' _).const_mul (-x)).exp.const_mul (1 - y)).const_sub 1
  rw [hder.deriv]
  ring

/-- For b > 0, the filling fraction at x = 1, (1 − q)/(1 − q·exp(−b)), has derivative −(1 − exp(−b)) with respect to q at the long-vent limit q = 0. -/
theorem filling_fraction_slope_at_long_vent_limit (b : ℝ) (hb : 0 < b) (hne : 1 - 0 * exp (-b) ≠ 0) :
    deriv (fun q ↦ (1 - q) / (1 - q * exp (-b))) 0 = -(1 - exp (-b)) := by
  have hder : HasDerivAt (fun q ↦ (1 - q) / (1 - q * exp (-b))) _ 0 :=
    ((hasDerivAt_id' _).const_sub 1).fun_div (((hasDerivAt_id' _).mul_const (exp (-b))).const_sub 1) (by positivity)
  rw [hder.deriv]
  ring

end FillingOfATrappedGasPocket
